import Mathlib

/-!
# Energy error of velocity Verlet in a head-on collision of two atoms

Two atoms collide head-on in classical mechanics, with repulsive potential energy V₀ exp(−r/L) at separation r; L is its decay length. Velocity Verlet computes the motion with time step tau. In one step, u is the initial relative velocity dr/dt, and f0 and f1 are the relative accelerations at the start and end.

The relative speed at infinite separation is v, and the energy of relative motion, below V₀, is v²/2 per reduced mass. The fraction of it stored as potential energy is w, and Ww is that potential energy per reduced mass. The relative energy error to order tau² is delta. Its premise is an energy error per reduced mass of tau²(Ww/L)²/8 − tau²(v²Ww − Ww²)/(12L²), where the second term comes from the summed trapezoidal errors.
-/

open Real

namespace EnergyErrorOfVelocityVerletIn

/-- For atoms moving apart, the kinetic energy per reduced mass changes in one velocity Verlet step by the displacement times the mean of the old and new accelerations, plus tau²(f1² − f0²)/8. -/
theorem kinetic_energy_change_in_one_verlet_step (u f0 f1 tau : ℝ) (hu : 0 < u) (hf0 : 0 < f0) (hf1 : 0 < f1) (htau : 0 < tau) :
    ((u + tau * (f0 + f1) / 2) ^ 2 - u ^ 2) / 2 = (u * tau + f0 * tau ^ 2 / 2) * (f0 + f1) / 2 + tau ^ 2 * (f1 ^ 2 - f0 ^ 2) / 8 := by
  ring

/-- When a fraction w of the energy is potential, the leading-order relative energy error is (v tau/L)²(5w² − 4w)/48. -/
theorem relative_energy_error_from_potential_fraction (tau v L w Ww delta : ℝ) (htau : 0 < tau) (hv : 0 < v) (hL : 0 < L) (hw : 0 < w)
    (eWw : Ww = w * v ^ 2 / 2)
    (edelta : delta = (tau ^ 2 * (Ww / L) ^ 2 / 8 - tau ^ 2 * (v ^ 2 * Ww - Ww ^ 2) / (12 * L ^ 2)) / (v ^ 2 / 2)) :
    delta = (v * tau / L) ^ 2 * (5 * w ^ 2 - 4 * w) / 48 := by
  subst edelta eWw
  field_simp
  ring

/-- At closest approach, where all the energy of relative motion is potential, the leading-order relative energy error is (v tau/L)²/48. -/
theorem relative_energy_error_at_closest_approach (tau v L : ℝ) (htau : 0 < tau) (hv : 0 < v) (hL : 0 < L) :
    (tau ^ 2 * (1 * v ^ 2 / 2 / L) ^ 2 / 8 - tau ^ 2 * (v ^ 2 * (1 * v ^ 2 / 2) - (1 * v ^ 2 / 2) ^ 2) / (12 * L ^ 2)) / (v ^ 2 / 2) = (v * tau / L) ^ 2 / 48 := by
  field_simp
  ring

/-- When two fifths of the energy of relative motion is potential, the leading-order relative energy error is −(v tau/L)²/60. -/
theorem relative_energy_error_at_two_fifths_potential (tau v L : ℝ) (htau : 0 < tau) (hv : 0 < v) (hL : 0 < L) :
    (tau ^ 2 * (2 / 5 * v ^ 2 / 2 / L) ^ 2 / 8 - tau ^ 2 * (v ^ 2 * (2 / 5 * v ^ 2 / 2) - (2 / 5 * v ^ 2 / 2) ^ 2) / (12 * L ^ 2)) / (v ^ 2 / 2) = (-(v * tau / L) ^ 2) / 60 := by
  field_simp
  ring

end EnergyErrorOfVelocityVerletIn
